import Mathlib

/-!
# Length of maximum second harmonic on a lossy transmission line

A tone on a uniform, low-loss transmission line generates a second harmonic through a weak quadratic charge nonlinearity, treated to first order. The ends are matched, both frequencies share one real characteristic impedance, and the waves are phase matched.

p is twice the fundamental's amplitude attenuation constant (the source's decay rate); q is the harmonic's amplitude attenuation constant. Both are positive, and p ≠ q. For line length x, the harmonic power at the load is S·F(x)², with S independent of x, p and q, and amplitude factor F(x) = (exp(−px) − exp(−qx))/(q − p).

Fs is F(x). Ls = ln(q/p)/(q − p) is the length of maximum harmonic power, and Fp = exp(−p·Ls)/q is F at that length. rs is the ratio q/p, and lam is a positive factor multiplying both attenuations.
-/

open Real

namespace LengthOfMaximumSecondHarmonicOn

/-- The derivative of the amplitude factor F with respect to the line length x equals the generation term exp(−px) minus the loss term q·F(x). -/
theorem amplitude_slope_eq_generation_minus_loss (p q x Fs : ℝ) (hp : 0 < p) (hq : 0 < q) (hx : 0 < x) (hne : q - p ≠ 0)
    (eFs : Fs = (exp ((-p) * x) - exp ((-q) * x)) / (q - p)) :
    deriv (fun x ↦ (exp ((-p) * x) - exp ((-q) * x)) / (q - p)) x = exp ((-p) * x) - q * Fs := by
  subst eFs
  have hder : HasDerivAt (fun x ↦ (exp ((-p) * x) - exp ((-q) * x)) / (q - p)) _ x :=
    (((hasDerivAt_id' _).const_mul (-p)).exp.fun_sub ((hasDerivAt_id' _).const_mul (-q)).exp).div_const (q - p)
  rw [hder.deriv]
  field_simp
  ring

/-- Multiplying both p and q by lam turns the amplitude factor F(x) into F(lam·x)/lam. -/
theorem amplitude_scaling_with_both_attenuations (p q x lam : ℝ) (hp : 0 < p) (hq : 0 < q) (hx : 0 < x) (hlam : 0 < lam)
    (hne : lam * q - lam * p ≠ 0) (hne1 : q - p ≠ 0) :
    (exp ((-(lam * p)) * x) - exp ((-(lam * q)) * x)) / (lam * q - lam * p) = (exp ((-p) * (lam * x)) - exp ((-q) * (lam * x))) / (q - p) / lam := by
  field_simp

/-- At fixed q, the logarithmic sensitivity of the peak length to the source's decay rate, −(p/Ls)·∂Ls/∂p, equals 1/ln(rs) − 1/(rs − 1). -/
theorem peak_length_sensitivity_to_fundamental_attenuation (p q Ls rs : ℝ) (hp : 0 < p) (hq : 0 < q) (hne : q - p ≠ 0) (hne1 : Ls ≠ 0)
    (hne2 : log rs ≠ 0) (hne3 : rs - 1 ≠ 0) (eLs : Ls = log (q / p) / (q - p))
    (ers : rs = q / p) :
    (-p) * deriv (fun p ↦ log (q / p) / (q - p)) p / Ls = 1 / log rs - 1 / (rs - 1) := by
  subst ers eLs
  have hder : HasDerivAt (fun p ↦ log (q / p) / (q - p)) _ p :=
    (((hasDerivAt_const _ q).fun_div (hasDerivAt_id' _) (by positivity)).log (by positivity)).fun_div ((hasDerivAt_id' _).const_sub q) hne
  rw [hder.deriv]
  field_simp
  ring

/-- At fixed p, the logarithmic sensitivity of the peak length to the harmonic's attenuation, −(q/Ls)·∂Ls/∂q, equals 1 − (1/ln(rs) − 1/(rs − 1)). -/
theorem peak_length_sensitivity_to_harmonic_attenuation (p q Ls rs : ℝ) (hp : 0 < p) (hq : 0 < q) (hne : q - p ≠ 0) (hne1 : Ls ≠ 0)
    (hne2 : log rs ≠ 0) (hne3 : rs - 1 ≠ 0) (eLs : Ls = log (q / p) / (q - p))
    (ers : rs = q / p) :
    (-q) * deriv (fun q ↦ log (q / p) / (q - p)) q / Ls = 1 - (1 / log rs - 1 / (rs - 1)) := by
  subst ers eLs
  have hder : HasDerivAt (fun q ↦ log (q / p) / (q - p)) _ q :=
    (((hasDerivAt_id' _).div_const p).log (by positivity)).fun_div ((hasDerivAt_id' _).sub_const p) hne
  rw [hder.deriv]
  field_simp
  ring

/-- At fixed p, with the peak length following q, the logarithmic sensitivity of the peak amplitude factor, −(q/Fp)·∂Fp/∂q, equals rs·(rs − 1 − ln(rs))/(rs − 1)². -/
theorem peak_amplitude_sensitivity_to_harmonic_attenuation (p q Ls Fp rs : ℝ) (hp : 0 < p) (hq : 0 < q) (hne : q - p ≠ 0) (hne1 : (rs - 1) ^ 2 ≠ 0)
    (eLs : Ls = log (q / p) / (q - p)) (eFp : Fp = exp ((-p) * Ls) / q) (ers : rs = q / p) :
    (-q) * deriv (fun q ↦ exp ((-p) * (log (q / p) / (q - p))) / q) q / Fp = rs * (rs - 1 - log rs) / (rs - 1) ^ 2 := by
  subst ers eFp eLs
  have hder : HasDerivAt (fun q ↦ exp ((-p) * (log (q / p) / (q - p))) / q) _ q :=
    (((((hasDerivAt_id' _).div_const p).log (by positivity)).fun_div ((hasDerivAt_id' _).sub_const p) hne).const_mul (-p)).exp.fun_div (hasDerivAt_id' _) (by positivity)
  rw [hder.deriv]
  field_simp
  ring

/-- At fixed q, with the peak length following p, the logarithmic sensitivity of the peak amplitude factor, −(p/Fp)·∂Fp/∂p, equals 1 − rs·(rs − 1 − ln(rs))/(rs − 1)². -/
theorem peak_amplitude_sensitivity_to_fundamental_attenuation (p q Ls Fp rs : ℝ) (hp : 0 < p) (hq : 0 < q) (hne : q - p ≠ 0) (hne1 : (rs - 1) ^ 2 ≠ 0)
    (eLs : Ls = log (q / p) / (q - p)) (eFp : Fp = exp ((-p) * Ls) / q) (ers : rs = q / p) :
    (-p) * deriv (fun p ↦ exp ((-p) * (log (q / p) / (q - p))) / q) p / Fp = 1 - rs * (rs - 1 - log rs) / (rs - 1) ^ 2 := by
  subst ers eFp eLs
  have hder : HasDerivAt (fun p ↦ exp ((-p) * (log (q / p) / (q - p))) / q) _ p :=
    ((hasDerivAt_id' _).fun_neg.fun_mul ((((hasDerivAt_const _ q).fun_div (hasDerivAt_id' _) (by positivity)).log (by positivity)).fun_div ((hasDerivAt_id' _).const_sub q) hne)).exp.div_const q
  rw [hder.deriv]
  field_simp
  ring

end LengthOfMaximumSecondHarmonicOn
